import Mathlib

/-!
# Silicon consumed by a metal film in eutectic bonding

A metal film on silicon turns completely into eutectic liquid and consumes part of the silicon. Both solids are pure, no compound forms, no atoms enter or leave, and the bonded area stays fixed. H is the thickness of the metal film, and X is the atomic fraction of silicon in the liquid. vS and vM are the volumes per atom in the solid silicon and the solid metal. The consumed silicon thickness is H·X/(1 − X)·vS/vM. mA is the mass of a silicon atom, mB is the mass of a metal atom, and w is the mass fraction of silicon in the liquid.
-/

open Real

namespace SiliconConsumedByAMetalFilm

/-- If a metal film of thickness H and a silicon thickness H·X/(1 − X)·vS/vM go into the liquid, silicon makes up the fraction X of its atoms. -/
theorem silicon_fraction_from_consumed_thickness (X vS vM H : ℝ) (hX : 0 < X) (hvS : 0 < vS) (hvM : 0 < vM) (hH : 0 < H)
    (hne : H * X / (1 - X) * vS / vM / vS + H / vM ≠ 0) (hne1 : 1 - X ≠ 0) :
    H * X / (1 - X) * vS / vM / vS / (H * X / (1 - X) * vS / vM / vS + H / vM) = X := by
  field_simp
  ring

/-- The ratio of consumed silicon thickness to metal thickness is the same whether it is computed from the mass fraction w and the mass densities mB/vM and mA/vS, or from the atomic fraction X and the atomic volumes. -/
theorem thickness_ratio_from_mass_fraction_eq_from_atomic_fraction (X vS vM mA mB w : ℝ) (hX : 0 < X) (hvS : 0 < vS) (hvM : 0 < vM) (hmA : 0 < mA)
    (hmB : 0 < mB) (hne : X * mA + (1 - X) * mB ≠ 0) (hne1 : 1 - w ≠ 0) (hne2 : 1 - X ≠ 0)
    (ew : w = X * mA / (X * mA + (1 - X) * mB)) :
    w / (1 - w) * (mB / vM) / (mA / vS) = X / (1 - X) * vS / vM := by
  subst ew
  field_simp
  ring

/-- The derivative of the silicon-to-metal atom ratio X/(1 − X) with respect to X, divided by the ratio itself, is 1/(X(1 − X)). -/
theorem relative_derivative_of_silicon_metal_atom_ratio (X : ℝ) (hX : 0 < X) (hne : X / (1 - X) ≠ 0) (hne1 : 1 - X ≠ 0) (hne2 : X * (1 - X) ≠ 0) :
    deriv (fun X ↦ X / (1 - X)) X / (X / (1 - X)) = 1 / (X * (1 - X)) := by
  have hder : HasDerivAt (fun X ↦ X / (1 - X)) _ X :=
    (hasDerivAt_id' _).fun_div ((hasDerivAt_id' _).const_sub 1) hne1
  rw [hder.deriv]
  field_simp
  ring

end SiliconConsumedByAMetalFilm
